import Mathlib

/-!
# The supply voltage of least energy-delay product in a CMOS gate

A CMOS gate swings a constant load C fully between ground and the supply voltage v, drawing energy Cv² per cycle. Its delay is Cv/(2I), with constant current I proportional to (v − vt)^a: vt is the threshold voltage magnitude, v − vt the overdrive, and a the alpha-power exponent (physically 1 ≤ a ≤ 2). The energy-delay product P is thus proportional to v³/(v − vt)^a. Its sensitivity d ln P/d ln v is 3 − a·v/(v − vt), which vanishes at the optimum V* = 3·vt/(3 − a), where P = P*.

With a constant leakage current flowing throughout a cycle lasting a fixed number of delays, the sensitivity becomes 3 − (1 + g)·a·v/(v − vt), where g is the fraction of the energy lost to leakage at that supply. The theorems take these expressions as given.
-/

open Real

namespace TheSupplyVoltageOfLeastEnergy

/-- At the supply V* = 3·vt/(3 − a), the overdrive V* − vt equals a·vt/(3 − a). -/
theorem overdrive_at_optimal_supply (vt a : ℝ) (hvt : 0 < vt) (ha : 0 < a) (hne : 3 - a ≠ 0) :
    3 * vt / (3 - a) - vt = a * vt / (3 - a) := by
  field_simp
  ring

/-- The supply v times the derivative with respect to v of the leakage-free sensitivity 3 − a·v/(v − vt) equals a·v·vt/(v − vt)². -/
theorem log_derivative_of_energy_delay_sensitivity (v vt a : ℝ) (hv : 0 < v) (hvt : 0 < vt) (ha : 0 < a) (hne : v - vt ≠ 0)
    (hne1 : (v - vt) ^ 2 ≠ 0) :
    v * deriv (fun v ↦ 3 - a * v / (v - vt)) v = a * v * vt / (v - vt) ^ 2 := by
  have hder : HasDerivAt (fun v ↦ 3 - a * v / (v - vt)) _ v :=
    (((hasDerivAt_id' _).const_mul a).fun_div ((hasDerivAt_id' _).sub_const vt) hne).const_sub 3
  rw [hder.deriv]
  ring

/-- At v = V*, the expression a·v·vt/(v − vt)² for the second derivative of ln P with respect to ln v equals 3(3 − a)/a. -/
theorem log_curvature_at_optimal_supply (vt a : ℝ) (hvt : 0 < vt) (ha : 0 < a) (hne : (3 * vt / (3 - a) - vt) ^ 2 ≠ 0)
    (hne1 : 3 - a ≠ 0) :
    a * (3 * vt / (3 - a)) * vt / (3 * vt / (3 - a) - vt) ^ 2 = 3 * (3 - a) / a := by
  grind

/-- The two contributions −3/2 and 9/(2a) to the coefficient of δ² in the expansion of ln(P/P*), where δ = ln(v/V*), add up to 3(3 − a)/(2a). -/
theorem sum_of_quadratic_cost_coefficients (a : ℝ) (ha : 0 < a) :
    (-3) / 2 + 9 / (2 * a) = 3 * (3 - a) / (2 * a) := by
  field_simp
  ring

/-- At the leakage-free optimum v = V*, the sensitivity with leakage, 3 − (1 + g)·a·v/(v − vt), equals −3g. -/
theorem sensitivity_with_leakage_at_leakage_free_optimum (vt a g : ℝ) (hvt : 0 < vt) (ha : 0 < a) (hg : 0 < g) (hne : 3 * vt / (3 - a) - vt ≠ 0)
    (hne1 : 3 - a ≠ 0) :
    3 - (1 + g) * a * (3 * vt / (3 - a)) / (3 * vt / (3 - a) - vt) = (-3) * g := by
  grind

end TheSupplyVoltageOfLeastEnergy
